import Mathlib

/-!
# Frenkel weight and mean energy in a pair of molecules

In a pair of identical neighbouring molecules, the even combination of the two Frenkel states (electron and hole on the same molecule) has energy A1. The even combination of the two charge-transfer states (electron and hole on different molecules) has energy A2. The real matrix element V couples the two combinations, which gives two eigenstates. A1, A2 and V are taken to be positive.

The separation of the two eigenenergies is rt = √((A2 − A1)² + 4V²). The lower eigenenergy is lowE, and lw = A1 − lowE is its distance below A1. The Frenkel weight of the lower eigenstate is wt, and that of the upper one is 1 − wt. Only the Frenkel states are assumed to have transition dipoles, so these weights are also the two lines' shares of the absorption strength, measured by the squared dipole.
-/

open Real

namespace FrenkelWeightAndMeanEnergyIn

/-- The derivative of the lower eigenenergy with respect to the Frenkel energy A1, at fixed A2 and V, equals the Frenkel weight wt of the lower state. -/
theorem deriv_lower_energy_eq_frenkel_weight (A1 A2 V rt lw wt : ℝ) (hA1 : 0 < A1) (hA2 : 0 < A2) (hV : 0 < V)
    (hne : A2 - A1 + 2 * lw ≠ 0) (ert : rt = √((A2 - A1) ^ 2 + 4 * V ^ 2))
    (elw : lw = (rt - (A2 - A1)) / 2) (ewt : wt = (A2 - A1 + lw) / (A2 - A1 + 2 * lw)) :
    deriv (fun A1 ↦ (A1 + A2 - √((A2 - A1) ^ 2 + 4 * V ^ 2)) / 2) A1 = wt := by
  subst ewt elw ert
  have hder : HasDerivAt (fun A1 ↦ (A1 + A2 - √((A2 - A1) ^ 2 + 4 * V ^ 2)) / 2) _ A1 :=
    (((hasDerivAt_id' _).add_const A2).fun_sub (((((hasDerivAt_id' _).const_sub A2).fun_pow 2).add_const (4 * V ^ 2)).sqrt (by positivity))).div_const 2
  rw [hder.deriv]
  grind

/-- The mean of the two eigenenergies, each weighted with the Frenkel weight of its state, equals the energy A1 of the uncoupled Frenkel combination. -/
theorem weighted_mean_energy_eq_frenkel_energy (A1 A2 V rt lowE lw wt : ℝ) (hA1 : 0 < A1) (hA2 : 0 < A2) (hV : 0 < V)
    (hne : A2 - A1 + 2 * lw ≠ 0) (ert : rt = √((A2 - A1) ^ 2 + 4 * V ^ 2))
    (elowE : lowE = (A1 + A2 - rt) / 2) (elw : lw = (rt - (A2 - A1)) / 2)
    (ewt : wt = (A2 - A1 + lw) / (A2 - A1 + 2 * lw)) :
    wt * lowE + (1 - wt) * (A1 + A2 + rt) / 2 = A1 := by
  subst ewt elw elowE ert
  grind

end FrenkelWeightAndMeanEnergyIn
